import Mathlib

/-!
# Apparent activation energy of silicon oxidation under an ultraviolet lamp

Silicon oxidises in dry O₂ under an ultraviolet lamp, at fixed oxide thickness and pressure. The growth rate is assumed to be the sum of a thermal rate rts = a1·exp(−b·e1) and a photon-driven rate rps = a2·exp(−b·e2). Here b = 1/(kk·x), with Boltzmann constant kk and temperature x; the prefactors a1, a2 and energies e1, e2 do not depend on temperature. The apparent energy of a rate is minus the derivative of its logarithm with respect to b; es is the rate-weighted mean of e1 and e2, and ws = rts/(rts + rps) is the thermal share.

Further, d = e1 − e2 > 0, q = a1/a2 at a reference lamp flux, g = ln q, and f is the flux divided by that reference, with a2 proportional to flux. At the crossover temperature both rates are equal. For comparison, a lamp that only warms the silicon slightly by a fixed amount gives a signal proportional to b²·exp(−b·e1).
-/

open Real

namespace ApparentActivationEnergyOfSiliconOxidation

/-- The apparent energy of the total growth rate is the mean of the thermal and photon-channel energies, weighted by the two rates. -/
theorem apparent_energy_eq_rate_weighted_mean (b a1 a2 e1 e2 rps rts es : ℝ) (hb : 0 < b) (ha1 : 0 < a1) (ha2 : 0 < a2) (he1 : 0 < e1)
    (he2 : 0 < e2) (erps : rps = a2 * exp ((-b) * e2)) (erts : rts = a1 * exp ((-b) * e1))
    (ees : es = (rts * e1 + rps * e2) / (rts + rps)) :
    -deriv (fun b ↦ log (a1 * exp ((-b) * e1) + a2 * exp ((-b) * e2))) b = es := by
  subst ees erts erps
  have hder : HasDerivAt (fun b ↦ log (a1 * exp ((-b) * e1) + a2 * exp ((-b) * e2))) _ b :=
    ((((hasDerivAt_id' _).fun_neg.mul_const e1).exp.const_mul a1).fun_add (((hasDerivAt_id' _).fun_neg.mul_const e2).exp.const_mul a2)).log (by positivity)
  rw [hder.deriv]
  ring

/-- The excess of the apparent energy over e2, written as d·q/(q + exp(b·d)), has the slope −d²·q/(1 + q)² with respect to b at b = 0. -/
theorem apparent_energy_slope_at_zero_inverse_temperature (q d : ℝ) (hq : 0 < q) (hd : 0 < d) :
    deriv (fun b ↦ d * q / (q + exp (b * d))) 0 = (-d ^ 2) * q / (1 + q) ^ 2 := by
  have hder : HasDerivAt (fun b ↦ d * q / (q + exp (b * d))) _ 0 :=
    (hasDerivAt_const _ (d * q)).fun_div (((hasDerivAt_id' _).mul_const d).exp.const_add q) (by positivity)
  rw [hder.deriv]
  simp
  ring

/-- The derivative of the crossover temperature d/(kk·(g − ln f)) with respect to ln f is kk times the square of that temperature, divided by d. -/
theorem crossover_temperature_deriv_log_flux (d f g kk : ℝ) (hd : 0 < d) (hf : 0 < f) (hg : 0 < g) (hkk : 0 < kk)
    (hne : kk * (g - log f) ≠ 0) :
    f * deriv (fun f ↦ d / (kk * (g - log f))) f = kk * (d / (kk * (g - log f))) ^ 2 / d := by
  have hder : HasDerivAt (fun f ↦ d / (kk * (g - log f))) _ f :=
    (hasDerivAt_const _ d).fun_div ((((hasDerivAt_id' _).log (by positivity)).const_sub g).const_mul kk) hne
  rw [hder.deriv]
  field_simp
  ring

/-- With temperature, prefactors and e1 held fixed, the derivative of the apparent energy with respect to the photon-channel energy e2 is (1 − ws)·(1 + b·(e1 − e2)·ws). -/
theorem apparent_energy_deriv_photon_energy (b a1 a2 e1 e2 rps rts ws : ℝ) (hb : 0 < b) (ha1 : 0 < a1) (ha2 : 0 < a2) (he1 : 0 < e1)
    (he2 : 0 < e2) (erps : rps = a2 * exp ((-b) * e2)) (erts : rts = a1 * exp ((-b) * e1))
    (ews : ws = rts / (rts + rps)) :
    deriv (fun e2 ↦ (a1 * exp ((-b) * e1) * e1 + a2 * exp ((-b) * e2) * e2) / (a1 * exp ((-b) * e1) + a2 * exp ((-b) * e2))) e2 = (1 - ws) * (1 + b * (e1 - e2) * ws) := by
  subst ews erts erps
  have hder : HasDerivAt (fun e2 ↦ (a1 * exp ((-b) * e1) * e1 + a2 * exp ((-b) * e2) * e2) / (a1 * exp ((-b) * e1) + a2 * exp ((-b) * e2))) _ e2 :=
    (((((hasDerivAt_id' _).const_mul (-b)).exp.const_mul a2).fun_mul (hasDerivAt_id' _)).const_add (a1 * exp ((-b) * e1) * e1)).fun_div ((((hasDerivAt_id' _).const_mul (-b)).exp.const_mul a2).const_add (a1 * exp ((-b) * e1))) (by positivity)
  rw [hder.deriv]
  field_simp
  ring

/-- With temperature, prefactors and e2 held fixed, the derivative of the apparent energy with respect to the thermal energy e1 is ws·(1 − b·(e1 − e2)·(1 − ws)). -/
theorem apparent_energy_deriv_thermal_energy (b a1 a2 e1 e2 rps rts ws : ℝ) (hb : 0 < b) (ha1 : 0 < a1) (ha2 : 0 < a2) (he1 : 0 < e1)
    (he2 : 0 < e2) (erps : rps = a2 * exp ((-b) * e2)) (erts : rts = a1 * exp ((-b) * e1))
    (ews : ws = rts / (rts + rps)) :
    deriv (fun e1 ↦ (a1 * exp ((-b) * e1) * e1 + a2 * exp ((-b) * e2) * e2) / (a1 * exp ((-b) * e1) + a2 * exp ((-b) * e2))) e1 = ws * (1 - b * (e1 - e2) * (1 - ws)) := by
  subst ews erts erps
  have hder : HasDerivAt (fun e1 ↦ (a1 * exp ((-b) * e1) * e1 + a2 * exp ((-b) * e2) * e2) / (a1 * exp ((-b) * e1) + a2 * exp ((-b) * e2))) _ e1 :=
    (((((hasDerivAt_id' _).const_mul (-b)).exp.const_mul a1).fun_mul (hasDerivAt_id' _)).add_const (a2 * exp ((-b) * e2) * e2)).fun_div ((((hasDerivAt_id' _).const_mul (-b)).exp.const_mul a1).add_const (a2 * exp ((-b) * e2))) (by positivity)
  rw [hder.deriv]
  field_simp
  ring

/-- The derivative of the thermal channel's Boltzmann factor with respect to temperature is the factor itself times e1/(kk·x²). -/
theorem thermal_boltzmann_factor_deriv_temperature (e1 x kk : ℝ) (he1 : 0 < e1) (hx : 0 < x) (hkk : 0 < kk) :
    deriv (fun x ↦ exp ((-e1) / (kk * x))) x = exp ((-e1) / (kk * x)) * e1 / (kk * x ^ 2) := by
  have hder : HasDerivAt (fun x ↦ exp ((-e1) / (kk * x))) _ x :=
    ((hasDerivAt_const _ (-e1)).fun_div ((hasDerivAt_id' _).const_mul kk) (by positivity)).exp
  rw [hder.deriv]
  field_simp
  ring

/-- The apparent energy of b²·exp(−b·e1), the temperature dependence of the heating signal, is e1 − 2/b. -/
theorem heating_signal_apparent_energy (b e1 : ℝ) (hb : 0 < b) (he1 : 0 < e1) :
    -deriv (fun b ↦ log (b ^ 2 * exp ((-b) * e1))) b = e1 - 2 / b := by
  have hder : HasDerivAt (fun b ↦ log (b ^ 2 * exp ((-b) * e1))) _ b :=
    (((hasDerivAt_id' _).fun_pow 2).fun_mul ((hasDerivAt_id' _).fun_neg.mul_const e1).exp).log (by positivity)
  rw [hder.deriv]
  field_simp
  ring

end ApparentActivationEnergyOfSiliconOxidation
